import Mathlib

/-!
# Barriers at a charged interface between two n-type crystals

Two identical n-type crystals meet at an interface with fixed charge −Qs per unit area. Next to it each crystal has a fully depleted layer; beyond the layers the crystals are neutral and field-free. The permittivity is es, the elementary charge qs and the donor density ns.

At zero bias each layer has the width ws, and the barrier for electrons, as band bending in volts, is ps or p. The bias Vs is the potential of neutral crystal 2 minus that of neutral crystal 1, so electrons are driven from crystal 1 to crystal 2. Under bias the depletion widths in crystals 1 and 2 are w1s = ws·(1 − Vs/(4·ps)) and w2s = ws·(1 + Vs/(4·ps)). The forward barrier, seen from crystal 1, is F1 = p·(1 − Vs/(4·p))², and the reverse barrier, seen from crystal 2, is F2 = p·(1 + Vs/(4·p))².
-/

open Real

namespace BarriersAtAChargedInterfaceBetween

/-- The zero-bias barrier equals the square of the interface charge per unit area divided by 8·es·qs·ns. -/
theorem zero_bias_barrier_from_interface_charge (es qs ns ws Qs ps : ℝ) (hes : 0 < es) (hqs : 0 < qs) (hns : 0 < ns) (hws : 0 < ws)
    (eQs : Qs = 2 * qs * ns * ws) (eps : ps = qs * ns * ws ^ 2 / (2 * es)) :
    ps = Qs ^ 2 / (8 * es * qs * ns) := by
  subst eps eQs
  field_simp
  ring

/-- The two depletion widths under bias add up to Qs/(qs·ns), the width whose donor charge balances the interface charge. -/
theorem sum_of_depletion_widths_under_bias (es qs ns ws Vs Qs ps w1s w2s : ℝ) (hes : 0 < es) (hqs : 0 < qs) (hns : 0 < ns)
    (hws : 0 < ws) (hVs : 0 < Vs) (eQs : Qs = 2 * qs * ns * ws)
    (eps : ps = qs * ns * ws ^ 2 / (2 * es)) (ew1s : w1s = ws * (1 - Vs / (4 * ps)))
    (ew2s : w2s = ws * (1 + Vs / (4 * ps))) :
    w1s + w2s = Qs / (qs * ns) := by
  subst ew2s ew1s eps eQs
  field_simp
  ring

/-- The reverse barrier minus the forward barrier equals the bias. -/
theorem barrier_difference_eq_bias (Vs p F1 F2 : ℝ) (hVs : 0 < Vs) (hp : 0 < p) (eF1 : F1 = p * (1 - Vs / (4 * p)) ^ 2)
    (eF2 : F2 = p * (1 + Vs / (4 * p)) ^ 2) :
    F2 - F1 = Vs := by
  subst eF2 eF1
  field_simp
  ring

/-- The bias lowers the forward barrier from its zero-bias value by Vs/2 − Vs²/(16·p). -/
theorem forward_barrier_lowering (Vs p F1 : ℝ) (hVs : 0 < Vs) (hp : 0 < p) (eF1 : F1 = p * (1 - Vs / (4 * p)) ^ 2) :
    p - F1 = Vs / 2 - Vs ^ 2 / (16 * p) := by
  subst eF1
  field_simp
  ring

/-- The derivative of the forward barrier with respect to the bias is −1/2 at zero bias. -/
theorem forward_barrier_slope_at_zero_bias (p : ℝ) (hp : 0 < p) :
    deriv (fun Vs ↦ p * (1 - Vs / (4 * p)) ^ 2) 0 = (-1) / 2 := by
  have hder : HasDerivAt (fun Vs ↦ p * (1 - Vs / (4 * p)) ^ 2) _ 0 :=
    ((((hasDerivAt_id' _).div_const (4 * p)).const_sub 1).fun_pow 2).const_mul p
  rw [hder.deriv]
  grind

/-- At a bias of four times the zero-bias barrier, the forward barrier is zero. -/
theorem forward_barrier_vanishes_at_four_times_zero_bias_barrier (p : ℝ) (hp : 0 < p) :
    p * (1 - 4 * p / (4 * p)) ^ 2 = 0 := by
  field_simp
  ring

/-- At a bias of four times the zero-bias barrier, the reverse barrier is four times its zero-bias value. -/
theorem reverse_barrier_at_four_times_zero_bias_barrier (p : ℝ) (hp : 0 < p) :
    p * (1 + 4 * p / (4 * p)) ^ 2 = 4 * p := by
  field_simp
  ring

end BarriersAtAChargedInterfaceBetween
